import Mathlib

/-!
# Preferential loss of arsenic in a GaAs etch: a two-state surface site

A column of atoms of two kinds, A (arsenic) and B (gallium), is etched from the top. The top atom is removed with probability per unit time wA if it is A and wB if it is B; these rates are constant from time 0 on. Each removal uncovers a new atom, which is independently A with probability x, the bulk fraction of A, and otherwise B.

At time t, p is the probability that A is on top, and p0 is its initial value. The relaxation rate is lam = x·wB + (1 − x)·wA, the steady value of p is pss = x·wB/lam, and p = pss + (p0 − pss)·exp(−lam·t). The mean removal rates are wA·p for A and wB·(1 − p) for B. The excess loss is the mean number of A atoms removed minus x times the mean number of all atoms removed.
-/

open Real

namespace PreferentialLossOfArsenicInA

/-- For t > 0, the probability p = pss + (p0 − pss)·exp(−lam·t) satisfies dp/dt = −(1 − x)·wA·p + x·wB·(1 − p). -/
theorem exponential_relaxation_solves_rate_equation (x p0 wA wB t lam pss p : ℝ) (hx : 0 < x) (hp0 : 0 < p0) (hwA : 0 < wA) (hwB : 0 < wB)
    (ht : 0 < t) (hne : lam ≠ 0) (hne1 : x * wB + (1 - x) * wA ≠ 0)
    (elam : lam = x * wB + (1 - x) * wA) (epss : pss = x * wB / lam)
    (ep : p = pss + (p0 - pss) * exp ((-lam) * t)) :
    deriv (fun t ↦ x * wB / (x * wB + (1 - x) * wA) + (p0 - x * wB / (x * wB + (1 - x) * wA)) * exp ((-(x * wB + (1 - x) * wA)) * t)) t = (-(1 - x)) * wA * p + x * wB * (1 - p) := by
  subst ep epss elam
  have hder : HasDerivAt (fun t ↦ x * wB / (x * wB + (1 - x) * wA) + (p0 - x * wB / (x * wB + (1 - x) * wA)) * exp ((-(x * wB + (1 - x) * wA)) * t)) _ t :=
    (((hasDerivAt_id' _).const_mul (-(x * wB + (1 - x) * wA))).exp.const_mul (p0 - x * wB / (x * wB + (1 - x) * wA))).const_add (x * wB / (x * wB + (1 - x) * wA))
  rw [hder.deriv]
  field_simp
  ring

/-- At t = 0, the expression pss + (p0 − pss)·exp(−lam·t) equals p0. -/
theorem exponential_relaxation_starts_at_p0 (x p0 wA wB : ℝ) (hx : 0 < x) (hp0 : 0 < p0) (hwA : 0 < wA) (hwB : 0 < wB)
    (hne : x * wB + (1 - x) * wA ≠ 0) :
    x * wB / (x * wB + (1 - x) * wA) + (p0 - x * wB / (x * wB + (1 - x) * wA)) * exp ((-(x * wB + (1 - x) * wA)) * 0) = p0 := by
  norm_num

/-- For t > 0, the time derivative of the excess-loss expression (p0 − pss)·(1 − exp(−lam·t)) equals the removal rate of A minus x times the total removal rate. -/
theorem excess_loss_derivative_eq_excess_removal_rate (x p0 wA wB t lam pss p : ℝ) (hx : 0 < x) (hp0 : 0 < p0) (hwA : 0 < wA) (hwB : 0 < wB)
    (ht : 0 < t) (hne : lam ≠ 0) (hne1 : x * wB + (1 - x) * wA ≠ 0)
    (elam : lam = x * wB + (1 - x) * wA) (epss : pss = x * wB / lam)
    (ep : p = pss + (p0 - pss) * exp ((-lam) * t)) :
    deriv (fun t ↦ (p0 - x * wB / (x * wB + (1 - x) * wA)) * (1 - exp ((-(x * wB + (1 - x) * wA)) * t))) t = wA * p - x * (wA * p + wB * (1 - p)) := by
  subst ep epss elam
  have hder : HasDerivAt (fun t ↦ (p0 - x * wB / (x * wB + (1 - x) * wA)) * (1 - exp ((-(x * wB + (1 - x) * wA)) * t))) _ t :=
    (((hasDerivAt_id' _).const_mul (-(x * wB + (1 - x) * wA))).exp.const_sub 1).const_mul (p0 - x * wB / (x * wB + (1 - x) * wA))
  rw [hder.deriv]
  field_simp
  ring

/-- The bulk fraction x minus the steady probability pss of A on top equals x·(1 − x)·(wA − wB)/lam. -/
theorem bulk_minus_steady_surface_fraction (x wA wB lam pss : ℝ) (hx : 0 < x) (hwA : 0 < wA) (hwB : 0 < wB) (hne : lam ≠ 0)
    (elam : lam = x * wB + (1 - x) * wA) (epss : pss = x * wB / lam) :
    x - pss = x * (1 - x) * (wA - wB) / lam := by
  subst epss elam
  field_simp
  ring

/-- When the mean times on top, 1/wA and 1/wB, are weighted by the bulk fractions x and 1 − x, the share belonging to A equals pss. -/
theorem residence_time_share_eq_steady_probability (x wA wB lam pss : ℝ) (hx : 0 < x) (hwA : 0 < wA) (hwB : 0 < wB) (hne : lam ≠ 0)
    (hne1 : x / wA + (1 - x) / wB ≠ 0) (elam : lam = x * wB + (1 - x) * wA)
    (epss : pss = x * wB / lam) :
    x / wA / (x / wA + (1 - x) / wB) = pss := by
  subst epss elam
  field_simp

/-- When A is on top with probability p0, the refill of A (x times the total removal rate) minus the removal rate of A equals x·wB − lam·p0. -/
theorem removal_and_refill_balance_is_linear (x p0 wA wB lam : ℝ) (hx : 0 < x) (hp0 : 0 < p0) (hwA : 0 < wA) (hwB : 0 < wB)
    (elam : lam = x * wB + (1 - x) * wA) :
    (-wA) * p0 + x * (wA * p0 + wB * (1 - p0)) = x * wB - lam * p0 := by
  subst elam
  ring

/-- The factor wA/lam, minus x times the sum of wA/lam and −wB/lam, equals 1. These two factors stand for the time integrals of the A and B removal rates measured from their steady values, in units of the final excess loss. -/
theorem plateau_area_factor_minus_bulk_share_eq_one (x wA wB lam : ℝ) (hx : 0 < x) (hwA : 0 < wA) (hwB : 0 < wB) (hne : lam ≠ 0)
    (elam : lam = x * wB + (1 - x) * wA) :
    wA / lam - x * (wA / lam - wB / lam) = 1 := by
  subst elam
  grind

end PreferentialLossOfArsenicInA
